import Mathlib

/-!
# Island density and adatom density in pulsed Ga deposition

Ga is deposited in shuttered pulses, and a pair of adatoms forms a stable island. Adatom and island densities are counted per surface site. Each pulse is small compared with the island density, so the loss of adatoms to pair formation is neglected in the adatom balance and the island density is held fixed during one pulse. Desorption, coalescence and direct impingement on islands are left out, and all adatoms are captured before the next pulse.

In island_density_growth_law, the pulses are instantaneous, J is the amount deposited per pulse and x the total coverage, both in monolayers; √(J·x) is the island density.

In adatom_density_rate_equation, J is the constant flux within a pulse in monolayers per second, t the time since the pulse began, and k the rate constant for capture of adatoms by islands; J/k·(1 − exp(−k·t)) is the adatom density.
-/

open Real

namespace IslandDensityAndAdatomDensityIn

/-- The derivative of the island density √(J·x) with respect to coverage equals the amount deposited per pulse divided by twice the island density. -/
theorem island_density_growth_law (J x : ℝ) (hJ : 0 < J) (hx : 0 < x) :
    deriv (fun x ↦ √(J * x)) x = J / (2 * √(J * x)) := by
  have hder : HasDerivAt (fun x ↦ √(J * x)) _ x :=
    ((hasDerivAt_id' _).const_mul J).sqrt (by positivity)
  rw [hder.deriv]
  ring

/-- The time derivative of the adatom density J/k·(1 − exp(−k·t)) equals the deposition flux minus the capture rate constant times the adatom density. -/
theorem adatom_density_rate_equation (t k J : ℝ) (ht : 0 < t) (hk : 0 < k) (hJ : 0 < J) :
    deriv (fun t ↦ J / k * (1 - exp ((-k) * t))) t = J - k * (J / k * (1 - exp ((-k) * t))) := by
  have hder : HasDerivAt (fun t ↦ J / k * (1 - exp ((-k) * t))) _ t :=
    (((hasDerivAt_id' _).const_mul (-k)).exp.const_sub 1).const_mul (J / k)
  rw [hder.deriv]
  field_simp
  ring

end IslandDensityAndAdatomDensityIn
